import Mathlib

/-!
# Viscous flow of copper around a gas-filled pore

A spherical pore in sintered copper holds a fixed amount of ideal gas at constant temperature. The copper is an incompressible medium with constant linear viscosity et, without inertia, body forces or external pressure. The pore has radius a, and its wall moves outward with velocity w > 0. At distance s from the pore centre, the copper moves outward with velocity a²w/s². Tensile stress counts as positive. Ro is the outer radius of a copper shell around the pore.

For the change of pore size in unlimited copper, x is the pore radius divided by its value r₀ at closure. With gas pressure p₀ at closure and surface tension γ, q = √(p₀r₀/(2γ)) is the value of x at rest. The shrinkage rate −dx/dt is 1 − q²/x² in units of γ/(2·et·r₀).
-/

open Real

namespace ViscousFlowOfCopperAroundA

/-- The viscous part of the radial stress, twice the viscosity times the radial derivative of the velocity a²w/s², equals −4·et·a²w/s³. -/
theorem viscous_radial_stress_eq (a s w et : ℝ) (ha : 0 < a) (hs : 0 < s) (hw : 0 < w) (het : 0 < et) :
    2 * et * deriv (fun s ↦ a ^ 2 * w / s ^ 2) s = (-4) * et * a ^ 2 * w / s ^ 3 := by
  have hder : HasDerivAt (fun s ↦ a ^ 2 * w / s ^ 2) _ s :=
    (hasDerivAt_const _ (a ^ 2 * w)).fun_div ((hasDerivAt_id' _).fun_pow 2) (by positivity)
  rw [hder.deriv]
  field_simp
  ring

/-- The viscous radial stress −4·et·a²w/s³ and the viscous tangential stress 2·et·a²w/s³ by themselves satisfy the radial balance of forces. -/
theorem viscous_stresses_satisfy_radial_balance (a s w et : ℝ) (ha : 0 < a) (hs : 0 < s) (hw : 0 < w) (het : 0 < et) :
    deriv (fun s ↦ (-4) * et * a ^ 2 * w / s ^ 3) s + 2 * ((-4) * et * a ^ 2 * w / s ^ 3 - 2 * et * a ^ 2 * w / s ^ 3) / s = 0 := by
  have hder : HasDerivAt (fun s ↦ (-4) * et * a ^ 2 * w / s ^ 3) _ s :=
    (hasDerivAt_const _ ((-4) * et * a ^ 2 * w)).fun_div ((hasDerivAt_id' _).fun_pow 3) (by positivity)
  rw [hder.deriv]
  field_simp
  ring

/-- For a shell with zero radial stress at its outer surface, the radial stress at the pore wall equals −4·et·w/a times 1 − a³/Ro³, where a³/Ro³ is the volume fraction of the pore in the shell. -/
theorem wall_stress_in_finite_shell (a w et Ro : ℝ) (ha : 0 < a) (hw : 0 < w) (het : 0 < et) (hRo : 0 < Ro) :
    4 * et * a ^ 2 * w / Ro ^ 3 - 4 * et * a ^ 2 * w / a ^ 3 = (-(4 * et * w / a)) * (1 - a ^ 3 / Ro ^ 3) := by
  field_simp
  ring

/-- The derivative of the scaled shrinkage rate 1 − q²/x² with respect to the relative radius x, taken at the rest value x = q, is 2/q. -/
theorem deriv_shrinkage_rate_at_rest (q : ℝ) (hq : 0 < q) :
    deriv (fun x ↦ 1 - q ^ 2 / x ^ 2) q = 2 / q := by
  have hder : HasDerivAt (fun x ↦ 1 - q ^ 2 / x ^ 2) _ q :=
    ((hasDerivAt_const _ (q ^ 2)).fun_div ((hasDerivAt_id' _).fun_pow 2) (by positivity)).const_sub 1
  rw [hder.deriv]
  field_simp
  ring

end ViscousFlowOfCopperAroundA
